import Mathlib

/-!
# Extended Hückel levels of a hydrogen chain and H₂: energy zero and overlap

In the extended Hückel model of a hydrogen chain or H₂, each atom carries one normalised 1s orbital, and only nearest neighbours overlap, by S. Diagonal Hamiltonian elements are α < 0; off-diagonal ones are Kα times the overlap. An eigenvalue s > 0 of the overlap matrix then gives the level α[K − (K − 1)/s]. A change of energy zero is taken as α → α + δ with K and S fixed. In H₂ two electrons occupy the bonding level, s = 1 + S, so the energy without nuclear repulsion is E₂ = 2α[K − (K − 1)/(1 + S)].

In the theorems, p is the factor K, s is the overlap eigenvalue, w is −α = |α|, d is the shift δ, and x is the overlap S in H₂. All are taken positive.
-/

open Real

namespace ExtendedHCkelLevelsOfA

/-- When the diagonal element is raised from −w to d − w at fixed p and s, the change in the level with overlap eigenvalue s, minus d, equals d(p − 1)(1 − 1/s). -/
theorem level_shift_minus_diagonal_shift (p s d w : ℝ) (hp : 0 < p) (hs : 0 < s) (hd : 0 < d) (hw : 0 < w) :
    (d - w) * (p - (p - 1) / s) + w * (p - (p - 1) / s) - d = d * (p - 1) * (1 - 1 / s) := by
  ring

/-- The H₂ energy in units of |α|, E₂/|α| = −2[p − (p − 1)/(1 + x)], has derivative −2(p − 1)/(1 + x)² with respect to the overlap x. -/
theorem h2_energy_derivative_with_respect_to_overlap (x p : ℝ) (hx : 0 < x) (hp : 0 < p) :
    deriv (fun x ↦ (-2) * (p - (p - 1) / (1 + x))) x = (-2) * (p - 1) / (1 + x) ^ 2 := by
  have hder : HasDerivAt (fun x ↦ (-2) * (p - (p - 1) / (1 + x))) _ x :=
    (((hasDerivAt_const _ (p - 1)).fun_div ((hasDerivAt_id' _).const_add 1) (by positivity)).const_sub p).const_mul (-2)
  rw [hder.deriv]
  ring

end ExtendedHCkelLevelsOfA
